import Mathlib

/-!
# A hole sheet between two gates: effective gate voltage and occupation of one level

A hole sheet between two gates models a monolayer WSe₂ p-channel. Each hole has charge +q, and the gates alone are assumed to balance the sheet charge at each point.

The gate capacitances per area are ca and cb. The voltage p is the valence edge minus the source Fermi level (electron energies), divided by q. Each of ua and ub is the source potential minus that gate's potential, less an offset chosen so that the gate is uncharged when p equals it. The sheet charge per area is then ca·(ua − p) + cb·(ub − p).

In the one-level model, each place lies at the valence edge and holds no hole or one. With y = (valence edge − local quasi-Fermi level)/kT, where kT is the thermal energy, a place has grand partition sum 1 + exp(y). Its mean occupation is the y-derivative of this sum's natural logarithm.
-/

open Real

namespace AHoleSheetBetweenTwoGates

/-- For positive ca, cb, ua, ub and p, the sheet charge ca·(ua − p) + cb·(ub − p) balanced by two gates equals that for a single gate of capacitance ca + cb at the capacitance-weighted mean voltage (ca·ua + cb·ub)/(ca + cb). -/
theorem two_gates_act_as_one_effective_gate (ca cb ua ub p : ℝ) (hca : 0 < ca) (hcb : 0 < cb) (hua : 0 < ua) (hub : 0 < ub)
    (hp : 0 < p) :
    ca * (ua - p) + cb * (ub - p) = (ca + cb) * ((ca * ua + cb * ub) / (ca + cb) - p) := by
  field_simp
  ring

/-- The derivative with respect to y of the logarithm of the one-place grand partition sum 1 + exp(y) is the Fermi–Dirac hole occupation 1/(1 + exp(−y)). -/
theorem deriv_log_partition_sum_eq_fermi_occupation (y : ℝ) :
    deriv (fun y ↦ log (1 + exp y)) y = 1 / (1 + exp (-y)) := by
  have hder : HasDerivAt (fun y ↦ log (1 + exp y)) _ y :=
    ((hasDerivAt_id' _).exp.const_add 1).log (by positivity)
  rw [hder.deriv]
  simp only [Real.exp_add, Real.exp_sub, Real.exp_neg]
  field_simp
  ring

end AHoleSheetBetweenTwoGates
